import Mathlib

/-!
# Bias of the logarithmic exposure estimator for a one-bit pixel

A one-bit pixel collects Poisson-distributed photoelectrons, with mean H>0, in each of M independent frames. Its bit stays unset with probability q=e^(−H) and is set with probability p=1−q. From the bit density D, the fraction of set bits, H is estimated as Ĥ=−ln(1−D), or ln(2M) if D=1.

Throughout, v is p/q=e^H−1. The scaled fluctuation x=(D−p)/q is the mean of M independent single-frame fluctuations, each equal to 1 with probability v/(1+v) and −v with probability 1/(1+v). For large M, the series Ĥ−H = x+x²/2+x³/3+x⁴/4+… is averaged using ⟨x⟩=0, ⟨x²⟩=v/M, ⟨x³⟩=v(1−v)/M² and ⟨x⁴⟩≈3v²/M², giving the leading bias v/(2M). These expansions are taken as given; the theorems check individual calculus and algebra steps.

The variable d stands for D in the theorem on the derivative, and for x in the theorem on the odds D/(1−D).
-/

open Real

namespace BiasOfTheLogarithmicExposureEstimator

/-- At a bit density 0 < d < 1, the estimator −ln(1−d) has derivative 1/(1−d). -/
theorem log_estimator_derivative (d : ℝ) (hd : 0 < d) (hne : 1 - d ≠ 0) :
    deriv (fun d ↦ -log (1 - d)) d = 1 / (1 - d) := by
  have hder : HasDerivAt (fun d ↦ -log (1 - d)) _ d :=
    (((hasDerivAt_id' _).const_sub 1).log hne).fun_neg
  rw [hder.deriv]
  ring

/-- The third moment (v+(−v)³)/(1+v) of the single-frame fluctuation equals v(1−v). -/
theorem single_frame_third_moment (v : ℝ) (hv : 0 < v) :
    (v + (-v) ^ 3) / (1 + v) = v * (1 - v) := by
  field_simp
  ring

/-- The fourth moment (v+(−v)⁴)/(1+v) of the single-frame fluctuation equals v(1−v+v²). -/
theorem single_frame_fourth_moment (v : ℝ) (hv : 0 < v) :
    (v + (-v) ^ 4) / (1 + v) = v * (1 - v + v ^ 2) := by
  field_simp
  ring

/-- The contributions v(1−v)/3 from ⟨x³⟩/3 and 3v²/4 from ⟨x⁴⟩/4 to the coefficient of 1/M² in the bias add up to v(4+5v)/12. -/
theorem bias_second_order_coefficient (v : ℝ) (hv : 0 < v) :
    v * (1 - v) / 3 + 3 * v ^ 2 / 4 = v * (4 + 5 * v) / 12 := by
  ring

/-- The coefficient of 1/M² in the variance of Ĥ, formed as v(1−v)+11v²/4 from the mean squared error minus v²/4 from the squared bias, equals v(2+3v)/2. -/
theorem variance_second_order_coefficient (v : ℝ) (hv : 0 < v) :
    v * (1 - v) + 11 * v ^ 2 / 4 - v ^ 2 / 4 = v * (2 + 3 * v) / 2 := by
  ring

/-- For a positive scaled fluctuation d and bit density D = (v+d)/(1+v), both different from 1, the odds D/(1−D) equal v + (1+v)d/(1−d). -/
theorem odds_in_terms_of_scaled_fluctuation (d v : ℝ) (hd : 0 < d) (hv : 0 < v) (hne : 1 - (v + d) / (1 + v) ≠ 0) (hne1 : 1 - d ≠ 0) :
    (v + d) / (1 + v) / (1 - (v + d) / (1 + v)) = v + (1 + v) * d / (1 - d) := by
  grind

/-- Subtracting v(1+v)/2, the coefficient of 1/M² in the mean of the correction D/(2M(1−D)), from the corresponding bias coefficient v(4+5v)/12 leaves −v(2+v)/12. -/
theorem second_order_bias_coefficient_with_correction_subtracted (v : ℝ) (hv : 0 < v) :
    v * (4 + 5 * v) / 12 - v * (1 + v) / 2 = (-v) * (2 + v) / 12 := by
  ring

/-- When the correction D/(2M(1−D)) is added, which is the wrong sign, the 1/M² coefficients v(4+5v)/12 of the bias and v(1+v)/2 of the mean correction sum to v(10+11v)/12. -/
theorem second_order_bias_coefficient_with_correction_added (v : ℝ) (hv : 0 < v) :
    v * (4 + 5 * v) / 12 + v * (1 + v) / 2 = v * (10 + 11 * v) / 12 := by
  ring

end BiasOfTheLogarithmicExposureEstimator
